import Mathlib

/-!
# DLTS capacitance step of a Schottky diode with an edge region

A Schottky diode on n-type semiconductor with uniform, fully ionised donors contains uniform electron traps of much lower density. A voltage pulse reduces the reverse bias and fills traps, which emit their electrons after the pulse. The depletion edge is taken as abrupt, and the pulse is long enough for the trap occupation to reach steady state.

The depletion widths are wr at reverse bias and wp at pulse bias, with wr > wp ≥ lm. The length lm is the distance from the depletion edge inwards to the point where the trap level crosses the bulk Fermi level continued into the depletion region. Traps between wp − lm and wr − lm emit. To first order in the ratio of trap to donor density, the relative capacitance step |ΔC|/C divided by this ratio is ((wr − lm)² − (wp − lm)²)/(2·wr²), called the scaled step here.
-/

open Real

namespace DltsCapacitanceStepOfASchottky

/-- The scaled step equals its value without the edge region, (1 − wp²/wr²)/2, times the edge factor 1 − 2·lm/(wr + wp). -/
theorem scaled_step_eq_step_without_edge_mul_edge_factor (wr wp lm : ℝ) (hwr : 0 < wr) (hwp : 0 < wp) (hlm : 0 < lm) :
    ((wr - lm) ^ 2 - (wp - lm) ^ 2) / (2 * wr ^ 2) = (1 - wp ^ 2 / wr ^ 2) * (1 - 2 * lm / (wr + wp)) / 2 := by
  field_simp
  ring

/-- The derivative of the scaled step with respect to the depletion width wp at pulse bias, with wr and lm held fixed, is −(wp − lm)/wr². -/
theorem deriv_scaled_step_wrt_pulse_width (wr wp lm : ℝ) (hwr : 0 < wr) (hwp : 0 < wp) (hlm : 0 < lm) :
    deriv (fun wp ↦ ((wr - lm) ^ 2 - (wp - lm) ^ 2) / (2 * wr ^ 2)) wp = (-(wp - lm)) / wr ^ 2 := by
  have hder : HasDerivAt (fun wp ↦ ((wr - lm) ^ 2 - (wp - lm) ^ 2) / (2 * wr ^ 2)) _ wp :=
    ((((hasDerivAt_id' _).sub_const lm).fun_pow 2).const_sub ((wr - lm) ^ 2)).div_const (2 * wr ^ 2)
  rw [hder.deriv]
  ring

end DltsCapacitanceStepOfASchottky
